import Mathlib

/-!
# Steps toward the longitudinal susceptibility and correlation function on the coexistence line

An order parameter φ with nn components has the Ginzburg-Landau free energy density (c/2)(∇φ)² + (uu/4)(φ² − Ms²)² − hφ_L, where φ_L is its component along the field h. The uniform minimum has length m0 (Ms at zero field), and sg is a longitudinal displacement from it.

Tilts of φ at fixed length Ms are treated as Gaussian, to lowest order in the thermal energy kT, with stiffness rho = c·Ms², wave number cutoff Lam and inverse transverse correlation length kap = √(h·Ms/rho). In three dimensions, J = ∫d³p/[(2π)³(p² + kap²)] below the cutoff, and the longitudinal susceptibility is proportional to −∂J/∂(kap²). The wave number of a tilt is p, that of a correlation function is q, and x is the Feynman parameter combining two tilt propagators. The closed forms of J and of the correlation functions are taken as given.
-/

open Real

namespace StepsTowardTheLongitudinalSusceptibilityAnd

/-- With no transverse displacement, the derivative of the quartic potential with respect to the longitudinal displacement sg, at sg = 0, is uu·m0·(m0² − Ms²). -/
theorem quartic_potential_longitudinal_slope (m0 uu Ms : ℝ) (hm0 : 0 < m0) (huu : 0 < uu) (hMs : 0 < Ms) :
    deriv (fun sg ↦ uu * ((m0 + sg) ^ 2 + 0 ^ 2 - Ms ^ 2) ^ 2 / 4) 0 = uu * m0 * (m0 ^ 2 - Ms ^ 2) := by
  have hder : HasDerivAt (fun sg ↦ uu * ((m0 + sg) ^ 2 + 0 ^ 2 - Ms ^ 2) ^ 2 / 4) _ 0 :=
    (((((((hasDerivAt_id' _).const_add m0).fun_pow 2).add_const (0 ^ 2)).sub_const (Ms ^ 2)).fun_pow 2).const_mul uu).div_const 4
  rw [hder.deriv]
  ring

/-- For the three-dimensional tilt integral J = (Lam − kap·arctan(Lam/kap))/(2π²), the quantity −(∂J/∂kap)/(2·kap), that is −∂J/∂(kap²), equals 1/(8π·kap) times the cutoff factor (2/π)·[arctan(Lam/kap) − kap·Lam/(kap² + Lam²)]. -/
theorem tilt_integral_derivative_with_cutoff_factor (kap Lam : ℝ) (hkap : 0 < kap) (hLam : 0 < Lam) :
    (-deriv (fun kap ↦ (Lam - kap * arctan (Lam / kap)) / (2 * π ^ 2)) kap) / (2 * kap) = 2 / π * (arctan (Lam / kap) - kap * Lam / (kap ^ 2 + Lam ^ 2)) / (8 * π * kap) := by
  have hder : HasDerivAt (fun kap ↦ (Lam - kap * arctan (Lam / kap)) / (2 * π ^ 2)) _ kap :=
    (((hasDerivAt_id' _).fun_mul ((hasDerivAt_const _ Lam).fun_div (hasDerivAt_id' _) (by positivity)).arctan).const_sub Lam).div_const (2 * π ^ 2)
  rw [hder.deriv]
  field_simp
  ring

/-- For parallel wave vectors of lengths p and q, the propagator denominators p² + kap² and (p + q)² + kap², weighted by 1 − x and x, add up to (p + x·q)² + kap² + x(1 − x)·q². -/
theorem feynman_denominator_complete_square (kap q x p : ℝ) (hkap : 0 < kap) (hq : 0 < q) (hx : 0 < x) (hp : 0 < p) :
    (1 - x) * (p ^ 2 + kap ^ 2) + x * ((p + q) ^ 2 + kap ^ 2) = (p + x * q) ^ 2 + kap ^ 2 + x * (1 - x) * q ^ 2 := by
  ring

/-- The zero-field, small-q form of the longitudinal correlation function in three dimensions, (nn − 1)·Ms²·kT²/(16·rho²·q), divided by the transverse one, Ms²·kT/(rho·q²), equals (nn − 1)·kT·q/(16·rho). -/
theorem longitudinal_to_transverse_correlation_ratio_linear_in_q (Ms rho kT q nn : ℝ) (hMs : 0 < Ms) (hrho : 0 < rho) (hkT : 0 < kT) (hq : 0 < q)
    (hnn : 0 < nn) :
    (nn - 1) * Ms ^ 2 * kT ^ 2 / (16 * rho ^ 2 * q) / (Ms ^ 2 * kT / (rho * q ^ 2)) = (nn - 1) * kT * q / (16 * rho) := by
  field_simp

end StepsTowardTheLongitudinalSusceptibilityAnd
